import Mathlib

/-!
# Liner area and lifetime scaling in electromigration of a copper line

A copper line of rectangular section carries a current, and electromigration along the cap interface, the liner interface and grain boundaries lengthens a void that spans the section. The section has width a1 and height b1. The liner layer, of thickness y, lies inside this rectangle along the bottom and both sidewalls.

For the lifetime, width and height are both multiplied by sc. The void length at failure is proportional to the width. Current density, resistivity, temperature, layer thicknesses, diffusivities, effective charge numbers and the boundary trace length per section area stay fixed. ph is the share of cap and liner together in the void's growth speed at sc = 1. The lifetime relative to that at sc = 1 is taken to be sc² / (ph + (1 − ph)·sc).
-/

open Real

namespace LinerAreaAndLifetimeScalingIn

/-- The derivative of the liner's cross-sectional area with respect to its thickness, taken at zero thickness and divided by the area of the whole section, is 2/a1 + 1/b1. -/
theorem liner_area_fraction_per_thickness (a1 b1 : ℝ) (ha1 : 0 < a1) (hb1 : 0 < b1) :
    deriv (fun y ↦ a1 * b1 - (a1 - 2 * y) * (b1 - y)) 0 / (a1 * b1) = 2 / a1 + 1 / b1 := by
  have hder : HasDerivAt (fun y ↦ a1 * b1 - (a1 - 2 * y) * (b1 - y)) _ 0 :=
    ((((hasDerivAt_id' _).const_mul 2).const_sub a1).fun_mul ((hasDerivAt_id' _).const_sub b1)).const_sub (a1 * b1)
  rw [hder.deriv]
  field_simp
  ring

/-- For a positive share ph, the derivative of the logarithm of the relative lifetime with respect to the scale factor sc, taken at sc = 1, is 1 + ph. This is the local scaling exponent of the lifetime at the original size. -/
theorem local_lifetime_exponent_eq_one_add_share (ph : ℝ) (hph : 0 < ph) (hne : ph + (1 - ph) * 1 ≠ 0) :
    deriv (fun sc ↦ log (sc ^ 2 / (ph + (1 - ph) * sc))) 1 = 1 + ph := by
  have hder : HasDerivAt (fun sc ↦ log (sc ^ 2 / (ph + (1 - ph) * sc))) _ 1 :=
    (((hasDerivAt_id' _).fun_pow 2).fun_div (((hasDerivAt_id' _).const_mul (1 - ph)).const_add ph) (by positivity)).log (by positivity)
  rw [hder.deriv]
  ring

end LinerAreaAndLifetimeScalingIn
